# For power-law pair natural occupations, a tenfold tighter threshold asymptotically cuts the discarded sum by a factor $10^{1-1/p}$

Let the pair natural orbitals (PNOs) of one electron pair be numbered $l=1,2,3,\dots$, with occupations

$$n_l=A\,l^{-p},\qquad A>0,\quad p>1.$$

The power law is a postulate. It stands for slow, algebraic decay of the kind associated with the electron–electron cusp, and $A=n_1$ is the largest occupation. A threshold $\tau>0$ discards every orbital with $n_l<\tau$; an orbital with $n_l=\tau$ is kept. The discarded occupation and the cutoff index are

$$D(\tau)=\sum_{l\ge1,\;n_l<\tau}n_l,\qquad x=(A/\tau)^{1/p}.$$

## Finite-threshold bounds and the limiting factor

For $0<\tau<A$,

$$\frac{A(x+1)^{1-p}}{p-1}\le D(\tau)\le\frac{A(x-1)^{1-p}}{p-1}.$$

As $\tau\to0^+$, for every fixed $c>0$,

$$\frac{D(\tau)}{\tau^{1-1/p}}\to\frac{A^{1/p}}{p-1},\qquad \frac{D(\tau)}{D(\tau/c)}\to c^{1-1/p}.$$

## Threshold convergence in PNO codes

A local correlation code that truncates PNOs by occupation may be run at successively tighter thresholds to judge convergence. In this single-pair power-law model with infinitely many orbitals, the discarded occupation asymptotically falls more slowly than the threshold: for $p=2$, a tenfold tightening gains in the limit only a factor $\sqrt{10}\approx3.2$.

## From the threshold test to the tail sum

Since $A l^{-p}<\tau$ means $l^p>A/\tau$, an orbital is discarded exactly when $l>x$. With $N=\lfloor x\rfloor$,

$$D(\tau)=A\sum_{l>N}l^{-p}.$$

For $y>0$, the mean value theorem applied to $y^{1-p}$ on $[y,y+1]$ gives a point $\xi$ between the ends with

$$y^{1-p}-(y+1)^{1-p}=(p-1)\,\xi^{-p}.$$

Because $\xi^{-p}$ lies between the end values,

$$(p-1)(y+1)^{-p}\le y^{1-p}-(y+1)^{1-p}\le(p-1)y^{-p}.$$

Take $\tau<A$, so that $x>1$ and $N\ge1$. Sum the right inequality over $y=N+1,N+2,\dots$ and the left one over $y=N,N+1,\dots$. The differences telescope, and $y^{1-p}\to0$, so

$$(N+1)^{1-p}\le(p-1)\sum_{l>N}l^{-p}\le N^{1-p}.$$

Now $N+1\le x+1$ and $N>x-1$. As $y^{1-p}$ decreases, multiplying by $A/(p-1)$ yields the finite-threshold bounds.

For the limit, use

$$A x^{1-p}=A\,(A/\tau)^{-(1-1/p)}=A^{1/p}\tau^{1-1/p}.$$

Divided by $\tau^{1-1/p}$, the two bounds become

$$\frac{A^{1/p}}{p-1}\left(\frac{x\pm1}{x}\right)^{1-p}.$$

Both tend to $A^{1/p}/(p-1)$ because $x\to\infty$, and squeezing gives the first limit. Finally,

$$\frac{D(\tau)}{D(\tau/c)}=c^{1-1/p}\,\frac{D(\tau)/\tau^{1-1/p}}{D(\tau/c)/(\tau/c)^{1-1/p}},$$

where the last fraction tends to 1.

## The Lean file

```lean
import Mathlib

open Filter Topology

namespace PairNaturalOccupations

noncomputable section

/-- Power-law occupation `n_l = A l^(-p)` of the `l`-th pair natural orbital, for `l ≥ 1`. -/
def occ (A p : ℝ) (l : ℕ) : ℝ := A * (l : ℝ) ^ (-p)

/-- Contribution of orbital `l ≥ 1` to the discarded occupation: `n_l` if it lies below the
threshold `τ`, and zero otherwise. -/
def discardedTerm (A p τ : ℝ) (l : ℕ) : ℝ := if occ A p l < τ then occ A p l else 0

/-- Total discarded occupation, for `p > 1` (so that the series converges): the sum of all `n_l < τ`
over `l = k + 1 ≥ 1`. -/
def discarded (A p τ : ℝ) : ℝ := ∑' k : ℕ, discardedTerm A p τ (k + 1)

/-- The real cutoff index `(A/τ)^(1/p)`, for `A, τ > 0` and `p > 0`. -/
def cutoff (A p τ : ℝ) : ℝ := (A / τ) ^ (1 / p)

/-- For `A, p, τ > 0`, an orbital `l ≥ 1` is discarded exactly when its index exceeds the
cutoff index. -/
theorem occ_lt_iff {A p τ : ℝ} (hA : 0 < A) (hp : 0 < p) (hτ : 0 < τ) {l : ℕ} (hl : 1 ≤ l) :
    occ A p l < τ ↔ cutoff A p τ < l := by
  have hl0 : (0 : ℝ) < l := by exact_mod_cast hl
  have hx : 0 < A / τ := div_pos hA hτ
  have hc : ((A / τ) ^ (1 / p)) ^ p = A / τ := by
    rw [← Real.rpow_mul hx.le, one_div_mul_cancel hp.ne', Real.rpow_one]
  unfold occ cutoff
  rw [← Real.rpow_lt_rpow_iff (Real.rpow_nonneg hx.le _) hl0.le hp, hc, div_lt_iff₀ hτ,
    Real.rpow_neg hl0.le, ← div_eq_mul_inv, div_lt_iff₀ (Real.rpow_pos_of_pos hl0 p),
    mul_comm τ]

/-- For `q ≥ 0`, the power `y^(-q)` is non-increasing on the positive axis. -/
theorem rpow_neg_anti {a b q : ℝ} (ha : 0 < a) (hab : a ≤ b) (hq : 0 ≤ q) :
    b ^ (-q) ≤ a ^ (-q) := by
  rw [Real.rpow_neg (ha.le.trans hab), Real.rpow_neg ha.le]
  exact inv_anti₀ (Real.rpow_pos_of_pos ha q) (Real.rpow_le_rpow ha.le hab hq)

/-- For `p > 1` and `y > 0`, the drop of `y^(1-p)` over a unit step lies between `p - 1` times
the values of `y^(-p)` at the two ends. -/
theorem step_bounds {p y : ℝ} (hp : 1 < p) (hy : 0 < y) :
    (p - 1) * (y + 1) ^ (-p) ≤ y ^ (-(p - 1)) - (y + 1) ^ (-(p - 1)) ∧
      y ^ (-(p - 1)) - (y + 1) ^ (-(p - 1)) ≤ (p - 1) * y ^ (-p) := by
  have hd : ∀ x : ℝ, 0 < x →
      HasDerivAt (fun x : ℝ => x ^ (-(p - 1))) (-(p - 1) * x ^ (-p)) x := by
    intro x hx
    have h := Real.hasDerivAt_rpow_const (x := x) (p := -(p - 1)) (Or.inl hx.ne')
    rwa [show -(p - 1) - 1 = -p by ring] at h
  -- mean value theorem on [y, y + 1]
  obtain ⟨c, hc, h⟩ := exists_hasDerivAt_eq_slope (fun x : ℝ => x ^ (-(p - 1)))
    (fun x : ℝ => -(p - 1) * x ^ (-p)) (show y < y + 1 by linarith)
    (fun x hx => (hd x (lt_of_lt_of_le hy hx.1)).continuousAt.continuousWithinAt)
    (fun x hx => hd x (hy.trans hx.1))
  simp only [add_sub_cancel_left, div_one] at h
  have hp1 : 0 ≤ p - 1 := by linarith
  have h1 := mul_le_mul_of_nonneg_left
    (rpow_neg_anti (q := p) (hy.trans hc.1) hc.2.le (by linarith)) hp1
  have h2 := mul_le_mul_of_nonneg_left
    (rpow_neg_anti (q := p) hy hc.1.le (by linarith)) hp1
  constructor <;> linarith


/-- For `p > 1` the tail of `l^(-p)` beyond any index `N` converges. -/
theorem tail_summable {p : ℝ} (hp : 1 < p) (N : ℕ) :
    Summable (fun k : ℕ => ((N : ℝ) + k + 1) ^ (-p)) := by
  have h := (summable_nat_add_iff (N + 1)).2
    (Real.summable_nat_rpow.2 (show -p < -1 by linarith))
  refine h.congr fun k => ?_
  push_cast
  congr 1
  ring

/-- For `p > 1` and `N ≥ 1`, the tail of `l^(-p)` over `l > N`, times `p - 1`, lies between
`(N+1)^(1-p)` and `N^(1-p)`. -/
theorem tail_bounds {p : ℝ} (hp : 1 < p) {N : ℕ} (hN : 1 ≤ N) :
    ((N : ℝ) + 1) ^ (-(p - 1)) ≤ (p - 1) * ∑' k : ℕ, ((N : ℝ) + k + 1) ^ (-p) ∧
      (p - 1) * ∑' k : ℕ, ((N : ℝ) + k + 1) ^ (-p) ≤ (N : ℝ) ^ (-(p - 1)) := by
  have hN0 : (0 : ℝ) < N := by exact_mod_cast hN
  have hq : 0 < p - 1 := by linarith
  have hS := (tail_summable hp N).hasSum.mul_left (p - 1)
  -- the successive drops of (a + k)^(-q) telescope to a^(-q)
  have drops : ∀ q a : ℝ, 0 < q → 0 < a →
      HasSum (fun k : ℕ => (a + k) ^ (-q) - (a + k + 1) ^ (-q)) (a ^ (-q)) := by
    intro q a hq ha
    have hs : ∀ n : ℕ, ∑ k ∈ Finset.range n, ((a + k) ^ (-q) - (a + k + 1) ^ (-q))
        = a ^ (-q) - (a + n) ^ (-q) := by
      intro n
      induction n with
      | zero => simp
      | succ n ih =>
        rw [Finset.sum_range_succ, ih]
        push_cast
        rw [← add_assoc]
        ring
    rw [hasSum_iff_tendsto_nat_of_nonneg]
    · simp only [hs]
      have h : Tendsto (fun n : ℕ => (a + (n : ℝ)) ^ (-q)) atTop (𝓝 0) :=
        (tendsto_rpow_neg_atTop hq).comp
          (tendsto_atTop_add_const_left _ a tendsto_natCast_atTop_atTop)
      simpa using h.const_sub (a ^ (-q))
    · intro k
      exact sub_nonneg.2 (rpow_neg_anti (by positivity) (by linarith) hq.le)
  constructor
  · refine hasSum_le (fun k => ?_) (drops _ _ hq (show (0 : ℝ) < N + 1 by linarith)) hS
    have h := (step_bounds hp (show (0 : ℝ) < N + 1 + k by positivity)).2
    have e : (N : ℝ) + 1 + k = N + k + 1 := by ring
    simpa only [e] using h
  · refine hasSum_le (fun k : ℕ => ?_) hS (drops _ _ hq hN0)
    exact (step_bounds hp (show (0 : ℝ) < (N : ℝ) + (k : ℝ) by positivity)).1

/-- For `A, τ > 0` and `p > 1`, the discarded occupations form a convergent series whose sum is
the power-law tail beyond the integer part of the cutoff index. -/
theorem discarded_hasSum {A p τ : ℝ} (hA : 0 < A) (hp : 1 < p) (hτ : 0 < τ) :
    HasSum (fun k : ℕ => discardedTerm A p τ (k + 1))
      (A * ∑' k : ℕ, ((⌊cutoff A p τ⌋₊ : ℝ) + k + 1) ^ (-p)) := by
  have h0 : 0 ≤ cutoff A p τ := Real.rpow_nonneg (div_pos hA hτ).le _
  obtain ⟨N, hN⟩ : ∃ N, N = ⌊cutoff A p τ⌋₊ := ⟨_, rfl⟩
  have hf : ∀ k : ℕ, occ A p (k + 1) < τ ↔ N ≤ k := by
    intro k
    rw [occ_lt_iff hA (by linarith) hτ (Nat.le_add_left 1 k), ← Nat.floor_lt h0, ← hN]
    exact Nat.lt_add_one_iff
  rw [← hN]
  have z : ∑ k ∈ Finset.range N, discardedTerm A p τ (k + 1) = 0 :=
    Finset.sum_eq_zero fun k hk =>
      if_neg (fun h => absurd ((hf k).1 h) (not_le.2 (Finset.mem_range.1 hk)))
  have e : (fun k : ℕ => discardedTerm A p τ (k + N + 1))
      = fun k : ℕ => A * ((N : ℝ) + k + 1) ^ (-p) := by
    funext k
    unfold discardedTerm
    rw [if_pos ((hf (k + N)).2 (Nat.le_add_left N k))]
    unfold occ
    push_cast
    rw [add_comm (k : ℝ) (N : ℝ)]
  have h := (hasSum_nat_add_iff (f := fun k : ℕ => discardedTerm A p τ (k + 1)) N).1
    (e ▸ (tail_summable hp N).hasSum.mul_left A)
  rwa [z, add_zero] at h

/-- Bounds at finite threshold: for `p > 1` and `0 < τ < A`, with cutoff index `x`, the discarded
occupation lies between `A (x+1)^(1-p)/(p-1)` and `A (x-1)^(1-p)/(p-1)`. -/
theorem discarded_bounds {A p τ : ℝ} (hp : 1 < p) (hτ : 0 < τ) (hτA : τ < A) :
    A * (cutoff A p τ + 1) ^ (-(p - 1)) / (p - 1) ≤ discarded A p τ ∧
      discarded A p τ ≤ A * (cutoff A p τ - 1) ^ (-(p - 1)) / (p - 1) := by
  have hA : 0 < A := hτ.trans hτA
  have hq : 0 < p - 1 := by linarith
  have hx : 1 < cutoff A p τ :=
    Real.one_lt_rpow ((one_lt_div hτ).2 hτA) (one_div_pos.2 (by linarith))
  have hN : 1 ≤ ⌊cutoff A p τ⌋₊ := Nat.le_floor (by exact_mod_cast hx.le)
  have hle := Nat.floor_le (show 0 ≤ cutoff A p τ by linarith)
  have hlt := Nat.lt_floor_add_one (cutoff A p τ)
  have hb := tail_bounds hp hN
  have h1 := (rpow_neg_anti (q := p - 1) (by positivity)
    (show (⌊cutoff A p τ⌋₊ : ℝ) + 1 ≤ cutoff A p τ + 1 by linarith) hq.le).trans hb.1
  have h2 := hb.2.trans (rpow_neg_anti (q := p - 1)
    (show 0 < cutoff A p τ - 1 by linarith) (by linarith) hq.le)
  have h3 := mul_le_mul_of_nonneg_left h1 hA.le
  have h4 := mul_le_mul_of_nonneg_left h2 hA.le
  rw [discarded, (discarded_hasSum hA hp hτ).tsum_eq, div_le_iff₀ hq, le_div_iff₀ hq]
  constructor <;> linarith

/-- For `A, τ > 0`, `p > 1` and `y ≥ 0`, the tail estimate `A y^(1-p)/(p-1)` in units of
`τ^(1-1/p)` depends on `τ` only through the ratio of `y` to the cutoff index. -/
theorem tail_scaling {A p τ y : ℝ} (hA : 0 < A) (hp : 1 < p) (hτ : 0 < τ) (hy : 0 ≤ y) :
    A * y ^ (-(p - 1)) / (p - 1) / τ ^ (1 - 1 / p)
      = A ^ (1 / p) / (p - 1) * (y / cutoff A p τ) ^ (-(p - 1)) := by
  have hp0 : p ≠ 0 := by linarith
  have hq : p - 1 ≠ 0 := by linarith
  have hx : 0 < cutoff A p τ := Real.rpow_pos_of_pos (div_pos hA hτ) _
  have hT := Real.rpow_pos_of_pos hτ (1 - 1 / p)
  have hAs := Real.rpow_pos_of_pos hA (1 - 1 / p)
  have hsplit : A ^ (1 / p) * A ^ (1 - 1 / p) = A := by
    rw [← Real.rpow_add hA, add_sub_cancel, Real.rpow_one]
  have hX : cutoff A p τ ^ (-(p - 1)) = τ ^ (1 - 1 / p) / A ^ (1 - 1 / p) := by
    unfold cutoff
    rw [← Real.rpow_mul (div_pos hA hτ).le,
      show 1 / p * -(p - 1) = -(1 - 1 / p) by field_simp,
      Real.rpow_neg (div_pos hA hτ).le, Real.div_rpow hA.le hτ.le, inv_div]
  have key : A * cutoff A p τ ^ (-(p - 1)) = A ^ (1 / p) * τ ^ (1 - 1 / p) := by
    rw [hX, ← mul_div_assoc, div_eq_iff hAs.ne']
    linear_combination (-τ ^ (1 - 1 / p)) * hsplit
  rw [Real.div_rpow hy hx.le, div_div, div_mul_div_comm,
    div_eq_div_iff (mul_ne_zero hq hT.ne')
      (mul_ne_zero hq (Real.rpow_pos_of_pos hx _).ne')]
  linear_combination (y ^ (-(p - 1)) * (p - 1)) * key

/-- For `A > 0` and `p > 1`, the discarded occupation divided by `τ^(1-1/p)` tends to
`A^(1/p)/(p-1)` as the threshold `τ` tends to zero from above. -/
theorem discarded_asymptotics {A p : ℝ} (hA : 0 < A) (hp : 1 < p) :
    Tendsto (fun τ => discarded A p τ / τ ^ (1 - 1 / p)) (𝓝[>] 0)
      (𝓝 (A ^ (1 / p) / (p - 1))) := by
  -- the cutoff index grows without bound
  have hdiv : Tendsto (fun τ : ℝ => A / τ) (𝓝[>] 0) atTop := by
    simpa only [div_eq_mul_inv] using
      Filter.Tendsto.const_mul_atTop hA tendsto_inv_nhdsGT_zero
  have hcut : Tendsto (fun τ => cutoff A p τ) (𝓝[>] 0) atTop :=
    (tendsto_rpow_atTop (one_div_pos.2 (by linarith))).comp hdiv
  -- a shift of the cutoff by a constant does not matter in the limit
  have hshift : ∀ e : ℝ, Tendsto (fun τ => A ^ (1 / p) / (p - 1) *
      ((cutoff A p τ + e) / cutoff A p τ) ^ (-(p - 1))) (𝓝[>] 0)
      (𝓝 (A ^ (1 / p) / (p - 1))) := by
    intro e
    have h1 : Tendsto (fun τ => 1 + e / cutoff A p τ) (𝓝[>] 0) (𝓝 1) := by
      simpa using (tendsto_const_nhds.div_atTop hcut).const_add (1 : ℝ)
    have h2 : Tendsto (fun τ => (cutoff A p τ + e) / cutoff A p τ) (𝓝[>] 0) (𝓝 1) := by
      refine h1.congr' ?_
      filter_upwards [hcut.eventually_gt_atTop 0] with τ h
      rw [add_div, div_self h.ne']
    have h3 := (h2.rpow_const (p := -(p - 1)) (Or.inl one_ne_zero)).const_mul
      (A ^ (1 / p) / (p - 1))
    rwa [Real.one_rpow, mul_one] at h3
  refine tendsto_of_tendsto_of_tendsto_of_le_of_le' (hshift 1) (hshift (-1)) ?_ ?_
  · filter_upwards [Ioo_mem_nhdsGT hA, hcut.eventually_gt_atTop 1] with τ hτ hx
    rw [← tail_scaling hA hp hτ.1 (by linarith)]
    exact div_le_div_of_nonneg_right (discarded_bounds hp hτ.1 hτ.2).1
      (Real.rpow_nonneg hτ.1.le _)
  · filter_upwards [Ioo_mem_nhdsGT hA, hcut.eventually_gt_atTop 1] with τ hτ hx
    rw [← tail_scaling hA hp hτ.1 (by linarith), ← sub_eq_add_neg]
    exact div_le_div_of_nonneg_right (discarded_bounds hp hτ.1 hτ.2).2
      (Real.rpow_nonneg hτ.1.le _)

/-- For `A > 0` and `p > 1`, dividing the threshold by `c > 0` divides the discarded occupation
by a factor that tends to `c^(1-1/p)` as `τ` tends to zero from above. -/
theorem tightening_factor {A p c : ℝ} (hA : 0 < A) (hp : 1 < p) (hc : 0 < c) :
    Tendsto (fun τ => discarded A p τ / discarded A p (τ / c)) (𝓝[>] 0)
      (𝓝 (c ^ (1 - 1 / p))) := by
  have hL : A ^ (1 / p) / (p - 1) ≠ 0 :=
    (div_pos (Real.rpow_pos_of_pos hA _) (by linarith)).ne'
  have hscale : Tendsto (fun τ : ℝ => τ / c) (𝓝[>] 0) (𝓝[>] 0) := by
    refine tendsto_nhdsWithin_iff.2 ⟨?_, ?_⟩
    · have h : Tendsto (fun τ : ℝ => τ / c) (𝓝 0) (𝓝 (0 / c)) := tendsto_id.div_const c
      rw [zero_div] at h
      exact h.mono_left nhdsWithin_le_nhds
    · filter_upwards [self_mem_nhdsWithin] with τ hτ
      exact div_pos hτ hc
  have h := discarded_asymptotics hA hp
  -- the ratio of the two scaled sums tends to one
  have hr := (h.div (h.comp hscale) hL).const_mul (c ^ (1 - 1 / p))
  rw [div_self hL, mul_one] at hr
  refine hr.congr' ?_
  filter_upwards [self_mem_nhdsWithin] with τ hτ
  have hτ0 : 0 < τ := hτ
  have hT := (Real.rpow_pos_of_pos hτ0 (1 - 1 / p)).ne'
  have hC := (Real.rpow_pos_of_pos hc (1 - 1 / p)).ne'
  simp only [Pi.div_apply, Function.comp_apply]
  rw [Real.div_rpow hτ0.le hc.le]
  generalize τ ^ (1 - 1 / p) = T at *
  generalize c ^ (1 - 1 / p) = C at *
  field_simp

end

end PairNaturalOccupations
```

```lean
#print axioms PairNaturalOccupations.discarded_hasSum
#print axioms PairNaturalOccupations.tightening_factor
```

```
'PairNaturalOccupations.discarded_hasSum' depends on axioms: [propext, Classical.choice, Quot.sound]
'PairNaturalOccupations.tightening_factor' depends on axioms: [propext, Classical.choice, Quot.sound]
```

## What the theorems say, and for which model

`occ A p l` is $n_l$, `discarded A p τ` is $D(\tau)$ and `cutoff A p τ` is $x$. The sum runs over `k : ℕ` with $l=k+1$, and `discardedTerm` applies the strict threshold test. `discarded_hasSum` proves convergence, so `discarded` is a genuine sum and not Lean's default value for a divergent series. The filter `𝓝[>] 0` expresses $\tau\to0^+$.

The lemmas match the derivation:

- `occ_lt_iff` converts the threshold test into $l>x$.
- `step_bounds` applies the mean value theorem.
- `tail_bounds` telescopes by induction in `drops`, then compares series term by term with `hasSum_le`.
- `discarded_hasSum` removes the first $N$ terms, which are zero.
- `discarded_bounds` replaces $N+1$ by $x+1$ in the lower bound and $N$ by $x-1$ in the upper one.
- `tail_scaling` rewrites the bounds in units of $\tau^{1-1/p}$, and `discarded_asymptotics` squeezes.
- `tightening_factor` divides the two limits; the tenfold case is `c = 10`.

The guarantee is for real arithmetic and an exact power law from $l=1$ onwards. In a finite orbital basis with positive occupations, $D(\tau)$ is zero once $\tau$ reaches the smallest occupation, so the scaling can at most describe thresholds above that point. The theorems concern occupation, not correlation energy: converting one into the other needs a further assumption about how much energy each discarded orbital carries.
